import Mathlib

/-!
# Algebraic steps for the g-factor of a bound Dirac electron

A Dirac electron is bound by a static central potential; its g-factor is taken without radiative corrections. Units are ħ = c = 1. Pv and Qv are the upper and lower radial functions at radius r; Ev (including rest energy) and Vv are energy and potential energy for electron mass 1. The Dirac quantum number κ is k in the radial identity but k+1 in the Landé deficit; j(j+1) = κ²−1/4. Premises are the radial Dirac equations, Breit's point-nucleus formula and, for 1s, δg = (4/3)∂δE/∂s, with s the electron mass and δE the level shift. Further, z = Zα (nuclear charge number times fine-structure constant), gz = γ = √(1−z²), and w = 2γ. In the screening theorem, r is instead the screening length of an exponentially screened Coulomb potential.
-/

open Real

namespace AlgebraicStepsForTheGFactor

/-- With the derivatives Pv′ and Qv′ replaced by the right-hand sides of the radial Dirac equations, Pv·Pv′ + Qv·Qv′ equals −k(Pv² − Qv²)/r + 2·Pv·Qv, which contains neither the energy nor the potential. This is stated for positive values of all variables. -/
theorem energy_and_potential_cancel_in_radial_identity (r k Pv Qv Ev Vv : ℝ) (hr : 0 < r) (hk : 0 < k) (hPv : 0 < Pv) (hQv : 0 < Qv)
    (hEv : 0 < Ev) (hVv : 0 < Vv) :
    Pv * ((-k) * Pv / r + (Ev - Vv + 1) * Qv) + Qv * (k * Qv / r - (Ev - Vv - 1) * Pv) = (-k) * (Pv ^ 2 - Qv ^ 2) / r + 2 * Pv * Qv := by
  ring

/-- For κ = k + 1 > 1 and positive energy Ev, the Landé value 2κ/(2κ + 1) minus Breit's g-factor κ(2κ·Ev − 1)/(2(κ² − 1/4)) equals κ²/(κ² − 1/4) times the binding energy 1 − Ev. -/
theorem lande_deficit_proportional_to_binding_energy (k Ev : ℝ) (hk : 0 < k) (hEv : 0 < Ev) (hne : 2 * ((k + 1) ^ 2 - 1 / 4) ≠ 0)
    (hne1 : (k + 1) ^ 2 - 1 / 4 ≠ 0) :
    2 * (k + 1) / (2 * (k + 1) + 1) - (k + 1) * (2 * (k + 1) * Ev - 1) / (2 * ((k + 1) ^ 2 - 1 / 4)) = (k + 1) ^ 2 * (1 - Ev) / ((k + 1) ^ 2 - 1 / 4) := by
  grind

/-- For w > 0, the terms 1/w − 3/(2(w + 1)) + 1/(2(w + 3)), which arise in the leading-order 1s level shift for a uniformly charged spherical nucleus, add up to 3/(w(w + 1)(w + 3)). -/
theorem finite_nuclear_size_terms_combine (w : ℝ) (hw : 0 < w) :
    1 / w - 3 / (2 * (w + 1)) + 1 / (2 * (w + 3)) = 3 / (w * (w + 1) * (w + 3)) := by
  field_simp
  ring

/-- Take the 1s level shift through second order in the inverse screening length 1/r as δE = z/r − (2gz + 1)/(4sr²). Then 4/3 times its derivative with respect to the mass s, the expression for δg, equals (2gz + 1)/(3s²r²). -/
theorem screening_g_shift_from_mass_derivative (z r s gz : ℝ) (hz : 0 < z) (hr : 0 < r) (hs : 0 < s) (egz : gz = √(1 - z ^ 2)) :
    4 / 3 * deriv (fun s ↦ z / r - (2 * √(1 - z ^ 2) + 1) / (4 * s * r ^ 2)) s = (2 * gz + 1) / (3 * s ^ 2 * r ^ 2) := by
  subst egz
  have hder : HasDerivAt (fun s ↦ z / r - (2 * √(1 - z ^ 2) + 1) / (4 * s * r ^ 2)) _ s :=
    ((hasDerivAt_const _ (2 * √(1 - z ^ 2) + 1)).fun_div (((hasDerivAt_id' _).const_mul 4).mul_const (r ^ 2)) (by positivity)).const_sub (z / r)
  rw [hder.deriv]
  field_simp
  ring

end AlgebraicStepsForTheGFactor
